import Mathlib

/-!
# Quasi-energy and polarizabilities of a driven two-level system

A two-level system (ħ = 1) with splitting w0 and transition dipole ds is driven by a field F cos(w·t); the amplitude F is written Ff or Fs. Set Ds = w0² − w², rs = w/w0, and the detuning bb = bS = w0 − w.

Off resonance, the quasi-energy of the Floquet state starting from the lower level expands as −αF²/4 − γF⁴/64 + …, defining the polarizability α (als) and hyperpolarizability γ (gas). Its series through F⁴, Qser, is taken as given, as is the rotating-wave series −v²/bb + v⁴/bb³, with v = −ds·F/2 and w < w0.

The Bloch components x = ⟨σx⟩ and y = ⟨σy⟩ obey dx/dt = w0·y. With phase th = w·t, their first-order parts are As·cos(th) and y1, where As = 2·w0·ds·Fs/Ds.
-/

open Real

namespace QuasiEnergyAndPolarizabilitiesOfA

/-- With α = 2·w0·ds²/Ds and γ = −8·w0·(3w0² + w²)·ds⁴/Ds³, the expression −αF²/4 − γF⁴/64 equals the fourth-order quasi-energy series Qser of the two-level system. -/
theorem response_coefficients_reproduce_quasi_energy_series (w w0 ds Ff Ds Qser als gas : ℝ) (hw : 0 < w) (hw0 : 0 < w0) (hds : 0 < ds)
    (hFf : 0 < Ff) (hne : 2 * Ds ≠ 0) (hne1 : 8 * Ds ^ 3 ≠ 0) (hne2 : Ds ≠ 0)
    (hne3 : Ds ^ 3 ≠ 0) (eDs : Ds = w0 ^ 2 - w ^ 2)
    (eQser : Qser = (-w0) * ds ^ 2 * Ff ^ 2 / (2 * Ds) + w0 * (3 * w0 ^ 2 + w ^ 2) * ds ^ 4 * Ff ^ 4 / (8 * Ds ^ 3))
    (eals : als = 2 * w0 * ds ^ 2 / Ds)
    (egas : gas = (-8) * w0 * (3 * w0 ^ 2 + w ^ 2) * ds ^ 4 / Ds ^ 3) :
    (-als) * Ff ^ 2 / 4 - gas * Ff ^ 4 / 64 = Qser := by
  subst egas eals eQser eDs
  field_simp
  ring

/-- The first-order components x1 = As·cos(th) and y1 = −rs·As·sin(th) satisfy w·dx1/d(th) = w0·y1, the Bloch equation dx/dt = w0·y written in the phase th. -/
theorem first_order_solution_satisfies_bloch_x_equation (th w w0 ds Fs Ds As rs y1 : ℝ) (hth : 0 < th) (hw : 0 < w) (hw0 : 0 < w0) (hds : 0 < ds)
    (hFs : 0 < Fs) (hne : Ds ≠ 0) (hne1 : w0 ^ 2 - w ^ 2 ≠ 0) (eDs : Ds = w0 ^ 2 - w ^ 2)
    (eAs : As = 2 * w0 * ds * Fs / Ds) (ers : rs = w / w0) (ey1 : y1 = (-rs) * As * sin th) :
    w * deriv (fun th ↦ 2 * w0 * ds * Fs / (w0 ^ 2 - w ^ 2) * cos th) th = w0 * y1 := by
  subst ey1 ers eAs eDs
  have hder : HasDerivAt (fun th ↦ 2 * w0 * ds * Fs / (w0 ^ 2 - w ^ 2) * cos th) _ th :=
    (hasDerivAt_id' _).cos.const_mul (2 * w0 * ds * Fs / (w0 ^ 2 - w ^ 2))
  rw [hder.deriv]
  field_simp

/-- With the rotating-wave coefficients α = ds²/bb and γ = −4·ds⁴/bb³, the expression −αF²/4 − γF⁴/64 equals −v²/bb + v⁴/bb³, where v = −ds·F/2. -/
theorem rotating_wave_coefficients_reproduce_rotating_wave_series (ds Ff bb : ℝ) (hds : 0 < ds) (hFf : 0 < Ff) (hbb : 0 < bb) :
    (-(ds ^ 2 / bb)) * Ff ^ 2 / 4 + 4 * ds ^ 4 / bb ^ 3 * Ff ^ 4 / 64 = (-(ds * Ff / 2) ^ 2) / bb + (ds * Ff / 2) ^ 4 / bb ^ 3 := by
  ring

/-- The rotating-wave polarizability ds²/(w0 − w), divided by the full polarizability 2·w0·ds²/Ds, equals (1 + w/w0)/2. -/
theorem rotating_wave_to_full_polarizability_ratio (w w0 ds Ds als bS rs : ℝ) (hw : 0 < w) (hw0 : 0 < w0) (hds : 0 < ds) (hne : Ds ≠ 0)
    (hne1 : als ≠ 0) (hne2 : bS ≠ 0) (eDs : Ds = w0 ^ 2 - w ^ 2)
    (eals : als = 2 * w0 * ds ^ 2 / Ds) (ebS : bS = w0 - w) (ers : rs = w / w0) :
    ds ^ 2 / bS / als = (1 + rs) / 2 := by
  subst ers ebS eals eDs
  field_simp
  ring

end QuasiEnergyAndPolarizabilitiesOfA
